import Mathlib

/-!
# Erosion of a Pore Image with a Correct and a Too Sharp Parabolic Tip

A rigid paraboloid tip of apex radius R scans a flat terrace with a circular, vertical-walled pore of radius a, deep enough that the tip hangs on the rim. The image records the apex height. Erosion reconstructs the surface as the minimum, over apex positions, of image height plus working-tip height.

Lateral distances are in units of a, heights in units of a²/(2R), with the terrace at 0. The apex is at distance r and a surface point at distance p from the pore centre, on the same ray. m is the apex radius of the working tip divided by R. In the pore the image height is −(1 − r)², and the working tip's height above its apex at lateral offset v is v²/m. For a too sharp working tip (m < 1), the reconstructed height at distance q from the centre, m ≤ q ≤ 1, is taken as −(1 − q)²/(1 − m).
-/

open Real

namespace ErosionOfAPoreImageWith

/-- With the correct tip (m = 1), the sum of image height and tip height that erosion minimises is linear in the apex distance r, with slope 2(1 − p). -/
theorem image_plus_correct_tip_height_linear_in_apex_distance (r p : ℝ) (hr : 0 < r) (hp : 0 < p) :
    (-(1 - r) ^ 2) + (r - p) ^ 2 = p ^ 2 - 1 + 2 * r * (1 - p) := by
  ring

/-- Take the height reconstructed with a too sharp tip at distance r + (1 − r)m from the pore centre, and subtract the working tip's height at the offset between this point and the apex at r. The result is the image height at r. -/
theorem sharp_tip_reconstruction_minus_tip_height_eq_image (r m : ℝ) (hr : 0 < r) (hm : 0 < m) (hne : 1 - m ≠ 0) :
    (-(1 - (r + (1 - r) * m)) ^ 2) / (1 - m) - (r + (1 - r) * m - r) ^ 2 / m = -(1 - r) ^ 2 := by
  field_simp
  ring

end ErosionOfAPoreImageWith
